import Mathlib

/-!
# Forward recovery of a p⁺/n/n⁺ diode: peak voltage and first instants

A p⁺/n/n⁺ diode is switched on by a current-density ramp J = a·t, and its lightly doped n layer, at first free of holes, acts as a resistor.

For the peak voltage, holes enter from the p⁺ side without limit and move by drift alone, with local neutrality, constant mobilities and no recombination. The ramp stops at J_F, which is then held. J_W is the current density at which the hole front would reach the n⁺ side on a continuing ramp, and d = 1 − J_F/J_W. The peak is measured relative to the overshoot of a long ramp.

For the first instants, the layer is uniform, has no injected holes and carries displacement current as well. Here t is the time since the ramp began, w the dielectric relaxation time, and eu the electric field divided by ρ·a, with ρ the resistivity of the layer.
-/

open Real

namespace ForwardRecoveryOfAPN

/-- The relative peak voltage j(3 − j²)/2, with j = J_F/J_W = 1 − d, equals 1 − 3d²/2 + d³/2. It has no term linear in d. -/
theorem peak_voltage_ratio_in_terms_of_current_shortfall (d : ℝ) (hd : 0 < d) :
    (1 - d) * (3 - (1 - d) ^ 2) / 2 = 1 - 3 * d ^ 2 / 2 + d ^ 3 / 2 := by
  ring

/-- The scaled field eu = t − w(1 − exp(−t/w)) satisfies eu + w·d(eu)/dt = t, so conduction and displacement current add up to the ramp current. -/
theorem ramp_field_satisfies_current_balance (t w eu : ℝ) (ht : 0 < t) (hw : 0 < w) (eeu : eu = t - w * (1 - exp ((-t) / w))) :
    eu + w * deriv (fun t ↦ t - w * (1 - exp ((-t) / w))) t = t := by
  subst eeu
  have hder : HasDerivAt (fun t ↦ t - w * (1 - exp ((-t) / w))) _ t :=
    (hasDerivAt_id' _).fun_sub ((((hasDerivAt_id' _).fun_neg.div_const w).exp.const_sub 1).const_mul w)
  rw [hder.deriv]
  field_simp
  ring

end ForwardRecoveryOfAPN
